import Mathlib

/-!
# In-plane stress and elastic energy of an orthorhombic film grain

An orthorhombic grain is bonded to a thick substrate, with crystal axes 1 and 2 in the film plane and axis 3 along the normal. It is linear elastic, free of shear, and its top surface is free, so the normal stress along axis 3 is zero. Extension and tension are positive.

C11, C22, C33, C12, C13 and C23 are the stiffnesses in Voigt notation, all taken as positive. e1 and e2 are the elastic strains along axes 1 and 2, and e3s = −(C13·e1 + C23·e2)/C33 is the elastic strain along axis 3 at zero normal stress. Um is the elastic energy per volume at this strain. The in-plane stresses are s1 = B11·e1 + B12·e2 and s2 = B12·e1 + B22·e2, with B11 = C11 − C13²/C33, B12 = C12 − C13·C23/C33 and B22 = C22 − C23²/C33.
-/

open Real

namespace InPlaneStressAndElasticEnergy

/-- The stress along axis 1 minus the stress along axis 2 equals (B11 − B12)·e1 − (B22 − B12)·e2. -/
theorem in_plane_stress_difference (C11 C22 C33 C12 C13 C23 e1 e2 B11 B12 B22 s1 s2 : ℝ) (hC11 : 0 < C11) (hC22 : 0 < C22)
    (hC33 : 0 < C33) (hC12 : 0 < C12) (hC13 : 0 < C13) (hC23 : 0 < C23)
    (eB11 : B11 = C11 - C13 ^ 2 / C33) (eB12 : B12 = C12 - C13 * C23 / C33)
    (eB22 : B22 = C22 - C23 ^ 2 / C33) (es1 : s1 = B11 * e1 + B12 * e2)
    (es2 : s2 = B12 * e1 + B22 * e2) :
    s1 - s2 = (B11 - B12) * e1 - (B22 - B12) * e2 := by
  subst es2 es1 eB22 eB12 eB11
  ring

/-- With the normal strain at its zero-stress value, the elastic energy density equals (B11·e1² + 2·B12·e1·e2 + B22·e2²)/2. -/
theorem relaxed_energy_density_eq_in_plane_form (C11 C22 C33 C12 C13 C23 e1 e2 B11 B12 B22 e3s Um : ℝ) (hC11 : 0 < C11) (hC22 : 0 < C22)
    (hC33 : 0 < C33) (hC12 : 0 < C12) (hC13 : 0 < C13) (hC23 : 0 < C23)
    (eB11 : B11 = C11 - C13 ^ 2 / C33) (eB12 : B12 = C12 - C13 * C23 / C33)
    (eB22 : B22 = C22 - C23 ^ 2 / C33) (ee3s : e3s = (-(C13 * e1 + C23 * e2)) / C33)
    (eUm : Um = (C11 * e1 ^ 2 + C22 * e2 ^ 2 + C33 * e3s ^ 2) / 2 + C12 * e1 * e2 + C13 * e1 * e3s + C23 * e2 * e3s) :
    Um = (B11 * e1 ^ 2 + 2 * B12 * e1 * e2 + B22 * e2 ^ 2) / 2 := by
  subst eUm ee3s eB22 eB12 eB11
  field_simp
  ring

/-- The derivative of the elastic energy density with respect to e1, with e2 fixed and the normal strain kept at its zero-stress value, is the stress along axis 1. -/
theorem deriv_relaxed_energy_density_e1_eq_s1 (C11 C22 C33 C12 C13 C23 e1 e2 B11 B12 s1 : ℝ) (hC11 : 0 < C11) (hC22 : 0 < C22)
    (hC33 : 0 < C33) (hC12 : 0 < C12) (hC13 : 0 < C13) (hC23 : 0 < C23)
    (eB11 : B11 = C11 - C13 ^ 2 / C33) (eB12 : B12 = C12 - C13 * C23 / C33)
    (es1 : s1 = B11 * e1 + B12 * e2) :
    deriv (fun e1 ↦ (C11 * e1 ^ 2 + C22 * e2 ^ 2 + C33 * ((-(C13 * e1 + C23 * e2)) / C33) ^ 2) / 2 + C12 * e1 * e2 + C13 * e1 * ((-(C13 * e1 + C23 * e2)) / C33) + C23 * e2 * ((-(C13 * e1 + C23 * e2)) / C33)) e1 = s1 := by
  subst es1 eB12 eB11
  have hder : HasDerivAt (fun e1 ↦ (C11 * e1 ^ 2 + C22 * e2 ^ 2 + C33 * ((-(C13 * e1 + C23 * e2)) / C33) ^ 2) / 2 + C12 * e1 * e2 + C13 * e1 * ((-(C13 * e1 + C23 * e2)) / C33) + C23 * e2 * ((-(C13 * e1 + C23 * e2)) / C33)) _ e1 :=
    ((((((((hasDerivAt_id' _).fun_pow 2).const_mul C11).add_const (C22 * e2 ^ 2)).fun_add ((((((hasDerivAt_id' _).const_mul C13).add_const (C23 * e2)).fun_neg.div_const C33).fun_pow 2).const_mul C33)).div_const 2).fun_add (((hasDerivAt_id' _).const_mul C12).mul_const e2)).fun_add (((hasDerivAt_id' _).const_mul C13).fun_mul ((((hasDerivAt_id' _).const_mul C13).add_const (C23 * e2)).fun_neg.div_const C33))).fun_add (((((hasDerivAt_id' _).const_mul C13).add_const (C23 * e2)).fun_neg.div_const C33).const_mul (C23 * e2))
  rw [hder.deriv]
  grind

/-- The derivative of the elastic energy density with respect to e2, with e1 fixed and the normal strain kept at its zero-stress value, is the stress along axis 2. -/
theorem deriv_relaxed_energy_density_e2_eq_s2 (C11 C22 C33 C12 C13 C23 e1 e2 B12 B22 s2 : ℝ) (hC11 : 0 < C11) (hC22 : 0 < C22)
    (hC33 : 0 < C33) (hC12 : 0 < C12) (hC13 : 0 < C13) (hC23 : 0 < C23)
    (eB12 : B12 = C12 - C13 * C23 / C33) (eB22 : B22 = C22 - C23 ^ 2 / C33)
    (es2 : s2 = B12 * e1 + B22 * e2) :
    deriv (fun e2 ↦ (C11 * e1 ^ 2 + C22 * e2 ^ 2 + C33 * ((-(C13 * e1 + C23 * e2)) / C33) ^ 2) / 2 + C12 * e1 * e2 + C13 * e1 * ((-(C13 * e1 + C23 * e2)) / C33) + C23 * e2 * ((-(C13 * e1 + C23 * e2)) / C33)) e2 = s2 := by
  subst es2 eB22 eB12
  have hder : HasDerivAt (fun e2 ↦ (C11 * e1 ^ 2 + C22 * e2 ^ 2 + C33 * ((-(C13 * e1 + C23 * e2)) / C33) ^ 2) / 2 + C12 * e1 * e2 + C13 * e1 * ((-(C13 * e1 + C23 * e2)) / C33) + C23 * e2 * ((-(C13 * e1 + C23 * e2)) / C33)) _ e2 :=
    ((((((((hasDerivAt_id' _).fun_pow 2).const_mul C22).const_add (C11 * e1 ^ 2)).fun_add ((((((hasDerivAt_id' _).const_mul C23).const_add (C13 * e1)).fun_neg.div_const C33).fun_pow 2).const_mul C33)).div_const 2).fun_add ((hasDerivAt_id' _).const_mul (C12 * e1))).fun_add (((((hasDerivAt_id' _).const_mul C23).const_add (C13 * e1)).fun_neg.div_const C33).const_mul (C13 * e1))).fun_add (((hasDerivAt_id' _).const_mul C23).fun_mul ((((hasDerivAt_id' _).const_mul C23).const_add (C13 * e1)).fun_neg.div_const C33))
  rw [hder.deriv]
  grind

end InPlaneStressAndElasticEnergy
